import Mathlib

/-!
# Diffusion-limited growth of nickel disilicide spheres in silicon

Nickel dissolved in silicon diffuses to small, widely spaced nickel disilicide spheres and is stored there. D is the diffusivity of nickel, Ce the dissolved nickel concentration at a sphere's surface, and g the mean dissolved concentration minus Ce. Around a sphere of radius a, the steady concentration at distance rho from the centre is taken to be Ce + g·(1 − a/rho).

For early growth, g is held constant at its starting value. P is the number of nickel atoms per volume of silicide, tau the time since growth began from zero radius, and rt the sphere's radius at time tau. Equating the nickel stored to the nickel delivered gives the growth equation P·r·dr/dtau = D·g for the radius r.
-/

open Real

namespace DiffusionLimitedGrowthOfNickelDisilicide

/-- For the steady concentration profile around a sphere of radius a, the surface area times the diffusivity times the concentration gradient at the surface equals 4π·D·a·g. This is the number of nickel atoms reaching the sphere per unit time. -/
theorem diffusive_inflow_at_sphere_surface (a D g Ce : ℝ) (ha : 0 < a) (hD : 0 < D) (hg : 0 < g) (hCe : 0 < Ce) :
    4 * π * a ^ 2 * D * deriv (fun rho ↦ Ce + g * (1 - a / rho)) a = 4 * π * D * a * g := by
  have hder : HasDerivAt (fun rho ↦ Ce + g * (1 - a / rho)) _ a :=
    ((((hasDerivAt_const _ a).fun_div (hasDerivAt_id' _) (by positivity)).const_sub 1).const_mul g).const_add Ce
  rw [hder.deriv]
  field_simp
  ring

/-- The radius √(2·D·g·tau/P) satisfies the growth equation P·r·dr/dtau = D·g at every positive time. -/
theorem square_root_radius_satisfies_growth_equation (D g P tau rt : ℝ) (hD : 0 < D) (hg : 0 < g) (hP : 0 < P) (htau : 0 < tau)
    (ert : rt = √(2 * D * g * tau / P)) :
    P * rt * deriv (fun tau ↦ √(2 * D * g * tau / P)) tau = D * g := by
  subst ert
  have hder : HasDerivAt (fun tau ↦ √(2 * D * g * tau / P)) _ tau :=
    (((hasDerivAt_id' _).const_mul (2 * D * g)).div_const P).sqrt (by positivity)
  rw [hder.deriv]
  field_simp

end DiffusionLimitedGrowthOfNickelDisilicide
